import Mathlib

/-!
# Return-contact error of a two-contact mercury probe

A mercury dot and a return contact form two Schottky contacts on an n-type layer over an insulating substrate. Assumed are the one-dimensional depletion approximation, purely capacitive ac response and no series resistance. The dot has area a, true depletion depth w and capacitance c1 = ep·a/w, where ep is the layer's permittivity. The return contact has capacitance c2, and cm is the measured series capacitance. Reading cm as the dot's alone gives the apparent depth ep·a/cm and, at constant return bias, the apparent doping n0/(1 + c1/c2), where n0 is the uniform net donor density.

For dc, both contacts are ideal diodes with equal saturation current density, carrying the same current. With r the dot-to-return area ratio and y the dot's reverse bias in units of the thermal voltage kT/q, the return contact's forward bias in these units is ln(1 + r(1 − exp(−y))).
-/

open Real

namespace ReturnContactErrorOfATwo

/-- For positive r and y, the return contact's scaled forward bias ln(1 + r(1 − exp(−y))) has derivative r·exp(−y)/(1 + r(1 − exp(−y))) with respect to the dot's scaled reverse bias y. -/
theorem deriv_return_bias_wrt_dot_bias (r y : ℝ) (hr : 0 < r) (hy : 0 < y) (hne : 1 + r * (1 - exp (-y)) ≠ 0) :
    deriv (fun y ↦ log (1 + r * (1 - exp (-y)))) y = r * exp (-y) / (1 + r * (1 - exp (-y))) := by
  have hder : HasDerivAt (fun y ↦ log (1 + r * (1 - exp (-y)))) _ y :=
    ((((hasDerivAt_id' _).fun_neg.exp.const_sub 1).const_mul r).const_add 1).log hne
  rw [hder.deriv]
  ring

/-- When cm is the series combination of c1 and c2, the apparent depth ep·a/cm equals the true depletion depth w times 1 + c1/c2. -/
theorem apparent_depth_eq_true_depth_mul_one_add_capacitance_ratio (w ep a c2 c1 cm : ℝ) (hw : 0 < w) (hep : 0 < ep) (ha : 0 < a) (hc2 : 0 < c2)
    (ec1 : c1 = ep * a / w) (ecm : cm = c1 * c2 / (c1 + c2)) :
    ep * a / cm = w * (1 + c1 / c2) := by
  subst ecm ec1
  field_simp
  ring

/-- The apparent doping n0/(1 + c1/c2) equals n0·(1 − δ/(w + δ)), where δ = ep·a/c2 is the depth error and w + δ the apparent depth. -/
theorem apparent_doping_in_terms_of_apparent_depth (w ep a n0 c2 c1 : ℝ) (hw : 0 < w) (hep : 0 < ep) (ha : 0 < a) (hn0 : 0 < n0)
    (hc2 : 0 < c2) (ec1 : c1 = ep * a / w) :
    n0 / (1 + c1 / c2) = n0 * (1 - ep * a / c2 / (w + ep * a / c2)) := by
  subst ec1
  field_simp
  ring

end ReturnContactErrorOfATwo
